import Mathlib

/-!
# Spin–orbit levels of a d electron in a cubic field

One d electron at a cubic site has the Hamiltonian H = Δ Pₑ + ζ L·S, where Pₑ projects on the eg orbitals. Other shells are neglected, and energies are measured from the t2g level without spin–orbit coupling.

Coordinates x, y, z follow the cube axes; fu = (2z² − x² − y²)/2 and fv = √3(x² − y²)/2 are the eg polynomials. The spin–orbit constant is zs = ζ > 0 and the cubic field splitting is ds = Δ > 0. Further, Ds = D = Δ + ζ/2, Ws = W = √(D² + 6ζ²), and dls = δ = (W − D)/2.

The eigenvalues of H are taken as given: a Γ₇ doublet at ζ and two Γ₈ quartets at Δ/2 − ζ/4 ± W/2, the upper Eps and the lower Ems. Ss denotes 5ζ/4 − Δ/2 + W/2.
-/

open Real

namespace SpinOrbitLevelsOfAD

/-- The polynomial (2x² − y² − z²)/2, the image of fu under the threefold rotation x → y → z → x, equals −fu/2 + (√3/2) fv. -/
theorem threefold_rotation_of_eg_polynomial_u (x y z fu fv : ℝ) (efu : fu = (2 * z ^ 2 - x ^ 2 - y ^ 2) / 2)
    (efv : fv = √3 * (x ^ 2 - y ^ 2) / 2) :
    (2 * x ^ 2 - y ^ 2 - z ^ 2) / 2 = (-fu) / 2 + √3 * fv / 2 := by
  subst efv efu
  field_simp
  rw [Real.sq_sqrt (by positivity)]
  ring

/-- The polynomial √3(y² − z²) equals the combination −√3 fu − fv of the eg polynomials. -/
theorem y_sq_sub_z_sq_in_eg_basis (x y z fu fv : ℝ) (efu : fu = (2 * z ^ 2 - x ^ 2 - y ^ 2) / 2)
    (efv : fv = √3 * (x ^ 2 - y ^ 2) / 2) :
    √3 * (y ^ 2 - z ^ 2) = (-√3) * fu - fv := by
  subst efv efu
  ring

/-- The polynomial √3(z² − x²) equals the combination √3 fu − fv of the eg polynomials. -/
theorem z_sq_sub_x_sq_in_eg_basis (x y z fu fv : ℝ) (efu : fu = (2 * z ^ 2 - x ^ 2 - y ^ 2) / 2)
    (efv : fv = √3 * (x ^ 2 - y ^ 2) / 2) :
    √3 * (z ^ 2 - x ^ 2) = √3 * fu - fv := by
  subst efv efu
  ring

/-- The spin–orbit splitting, the Γ₇ energy ζ minus the lower Γ₈ energy, equals 5ζ/4 − Δ/2 + W/2. -/
theorem splitting_between_gamma7_and_lower_gamma8 (zs ds Ds Ws Ems Ss : ℝ) (hzs : 0 < zs) (hds : 0 < ds) (eDs : Ds = ds + zs / 2)
    (eWs : Ws = √(Ds ^ 2 + 6 * zs ^ 2)) (eEms : Ems = ds / 2 - zs / 4 - Ws / 2)
    (eSs : Ss = 5 * zs / 4 - ds / 2 + Ws / 2) :
    zs - Ems = Ss := by
  subst eSs eEms eWs eDs
  ring

/-- The lower Γ₈ energy equals −ζ/2 − δ, that is, the energy −ζ/2 of the t2g quartet without coupling to eg, minus the shift δ. -/
theorem lower_gamma8_eq_uncoupled_level_sub_shift (zs ds Ds Ws Ems dls : ℝ) (hzs : 0 < zs) (hds : 0 < ds) (eDs : Ds = ds + zs / 2)
    (eWs : Ws = √(Ds ^ 2 + 6 * zs ^ 2)) (eEms : Ems = ds / 2 - zs / 4 - Ws / 2)
    (edls : dls = (Ws - Ds) / 2) :
    Ems = (-zs) / 2 - dls := by
  subst edls eEms eWs eDs
  ring

/-- The upper Γ₈ energy equals the uncoupled eg energy Δ plus the shift δ. -/
theorem upper_gamma8_eq_eg_level_add_shift (zs ds Ds Ws Eps dls : ℝ) (hzs : 0 < zs) (hds : 0 < ds) (eDs : Ds = ds + zs / 2)
    (eWs : Ws = √(Ds ^ 2 + 6 * zs ^ 2)) (eEps : Eps = ds / 2 - zs / 4 + Ws / 2)
    (edls : dls = (Ws - Ds) / 2) :
    Eps = ds + dls := by
  subst edls eEps eWs eDs
  ring

/-- At fixed ζ, the derivative of the spin–orbit splitting 5ζ/4 − Δ/2 + √((Δ + ζ/2)² + 6ζ²)/2 with respect to Δ is −(1 − D/W)/2. -/
theorem deriv_of_splitting_wrt_cubic_field (zs ds Ds Ws : ℝ) (hzs : 0 < zs) (hds : 0 < ds) (eDs : Ds = ds + zs / 2)
    (eWs : Ws = √(Ds ^ 2 + 6 * zs ^ 2)) :
    deriv (fun ds ↦ 5 * zs / 4 - ds / 2 + √((ds + zs / 2) ^ 2 + 6 * zs ^ 2) / 2) ds = (-(1 - Ds / Ws)) / 2 := by
  subst eWs eDs
  have hder : HasDerivAt (fun ds ↦ 5 * zs / 4 - ds / 2 + √((ds + zs / 2) ^ 2 + 6 * zs ^ 2) / 2) _ ds :=
    (((hasDerivAt_id' _).div_const 2).const_sub (5 * zs / 4)).fun_add ((((((hasDerivAt_id' _).add_const (zs / 2)).fun_pow 2).add_const (6 * zs ^ 2)).sqrt (by positivity)).div_const 2)
  rw [hder.deriv]
  ring

end SpinOrbitLevelsOfAD
